import Mathlib

/-!
# Rinsing monoethanolamine with water: amine fraction and mixing product

A perfectly mixed chamber of constant liquid volume V is full of pure monoethanolamine. From time zero, pure water enters at the volume flow Q and liquid leaves at the same flow; volumes add on mixing. The volume fraction of amine in the chamber is then exp(−a·u), where u is the time since the water was turned on and a = Q/V.

In the second theorem, x is the volume fraction of amine and 1 − x that of water. The amine reacts with water to form hydroxide ions. As long as only a small part of either reactant is used up, the product of their molar concentrations is proportional to x(1 − x).
-/

open Real

namespace RinsingMonoethanolamineWithWaterAmineFraction

/-- The time derivative of the amine fraction exp(−a·u) is −a times that fraction. -/
theorem deriv_exponential_amine_fraction (u a : ℝ) (hu : 0 < u) (ha : 0 < a) :
    deriv (fun u ↦ exp ((-a) * u)) u = (-a) * exp ((-a) * u) := by
  have hder : HasDerivAt (fun u ↦ exp ((-a) * u)) _ u :=
    ((hasDerivAt_id' _).const_mul (-a)).exp
  rw [hder.deriv]
  ring

/-- The product of the volume fractions of amine and water equals 1/4 minus the square of the difference between the amine fraction and 1/2. -/
theorem amine_water_product_eq_quarter_sub_sq (x : ℝ) (hx : 0 < x) :
    x * (1 - x) = 1 / 4 - (x - 1 / 2) ^ 2 := by
  ring

end RinsingMonoethanolamineWithWaterAmineFraction
